import Mathlib

/-!
# Strain balance of an InGaAs/InAlAs layer pair on InP

An InGaAs layer (1) and an InAlAs layer (2), both cubic and grown along (001), are coherent with a thick InP substrate. Linear elasticity and a stress-free surface are assumed. The relaxed lattice constants are a1 and a2, the thicknesses in the coherent stack t1 and t2. A1 and A2 are the biaxial moduli, the ratios of in-plane stress to in-plane strain. For a substrate lattice constant z, the in-plane strain of layer 1 is (z − a1)/a1, and likewise for layer 2. The value of z given by the force balance is aZ, and the value given by stationary elastic energy is aE. In the last theorem, p and q are the stiffnesses C11 and C12 of one layer, (p − q)/2 is its effective shear modulus G, and q/(p + q) is its effective Poisson ratio ν.
-/

open Real

namespace StrainBalanceOfAnIngaasInalas

/-- The derivative of the elastic energy per area with respect to the substrate lattice constant z, at fixed thicknesses, is twice the sum of the layers' forces per unit width, each divided by the relaxed lattice constant of its layer. -/
theorem deriv_elastic_energy_wrt_substrate_lattice_constant (z A1 A2 t1 t2 a1 a2 : ℝ) (hz : 0 < z) (hA1 : 0 < A1) (hA2 : 0 < A2) (ht1 : 0 < t1)
    (ht2 : 0 < t2) (ha1 : 0 < a1) (ha2 : 0 < a2) :
    deriv (fun z ↦ A1 * t1 * ((z - a1) / a1) ^ 2 + A2 * t2 * ((z - a2) / a2) ^ 2) z = 2 * (A1 * t1 * (z - a1) / a1 ^ 2 + A2 * t2 * (z - a2) / a2 ^ 2) := by
  have hder : HasDerivAt (fun z ↦ A1 * t1 * ((z - a1) / a1) ^ 2 + A2 * t2 * ((z - a2) / a2) ^ 2) _ z :=
    (((((hasDerivAt_id' _).sub_const a1).div_const a1).fun_pow 2).const_mul (A1 * t1)).fun_add (((((hasDerivAt_id' _).sub_const a2).div_const a2).fun_pow 2).const_mul (A2 * t2))
  rw [hder.deriv]
  ring

/-- The biaxial modulus C11 + C12 − 2 C12²/C11 equals 2G(1 + ν)/(1 − ν), with the effective moduli G = (C11 − C12)/2 and ν = C12/(C11 + C12). -/
theorem biaxial_modulus_eq_shear_modulus_poisson_form (p q : ℝ) (hp : 0 < p) (hq : 0 < q) (hne : 1 - q / (p + q) ≠ 0) :
    p + q - 2 * q ^ 2 / p = (p - q) * (1 + q / (p + q)) / (1 - q / (p + q)) := by
  grind

end StrainBalanceOfAnIngaasInalas
